import Mathlib

/-!
# Sensitivity of the ordered moment inferred from a correlation length and a magnon energy

A square-lattice Heisenberg antiferromagnet is treated in Schwinger boson mean-field theory. To leading order at low temperature, its zero-temperature ordered moment per site m, in units of gμ_B, is related to the spin correlation length ξ at temperature T by

m = (2t/π) ln(2√2 t ξ/a), with t = k_BT/W.

Here a is the lattice spacing and W is the zero-temperature magnon energy at the magnetic zone boundary. This relation is taken as given. The theorems compute the derivatives that carry small relative errors in ξ and W into the inferred m.

In the theorems, th is the thermal energy k_BT, X is the ratio ξ/a, and w is W; all three are positive. The symbol mf is the moment m given by the relation, and log is the natural logarithm. Thus 2 * th / (π * w) is 2t/π.
-/

open Real

namespace SensitivityOfTheOrderedMomentInferred

/-- At fixed temperature and magnon energy, the inferred moment satisfies X ∂m/∂X = 2t/π, where X = ξ/a and t = k_BT/W. -/
theorem moment_sensitivity_to_correlation_length (th X w : ℝ) (hth : 0 < th) (hX : 0 < X) (hw : 0 < w) :
    X * deriv (fun X ↦ 2 * th / (π * w) * log (2 * √2 * th * X / w)) X = 2 * th / (π * w) := by
  have hder : HasDerivAt (fun X ↦ 2 * th / (π * w) * log (2 * √2 * th * X / w)) _ X :=
    ((((hasDerivAt_id' _).const_mul (2 * √2 * th)).div_const w).log (by positivity)).const_mul (2 * th / (π * w))
  rw [hder.deriv]
  field_simp

/-- At fixed temperature and correlation length, the inferred moment satisfies W ∂m/∂W = −(m + 2t/π), where t = k_BT/W varies with W. -/
theorem moment_sensitivity_to_magnon_energy (th X w mf : ℝ) (hth : 0 < th) (hX : 0 < X) (hw : 0 < w)
    (emf : mf = 2 * th / (π * w) * log (2 * √2 * th * X / w)) :
    w * deriv (fun w ↦ 2 * th / (π * w) * log (2 * √2 * th * X / w)) w = -(mf + 2 * th / (π * w)) := by
  subst emf
  have hder : HasDerivAt (fun w ↦ 2 * th / (π * w) * log (2 * √2 * th * X / w)) _ w :=
    ((hasDerivAt_const _ (2 * th)).fun_div ((hasDerivAt_id' _).const_mul π) (by positivity)).fun_mul (((hasDerivAt_const _ (2 * √2 * th * X)).fun_div (hasDerivAt_id' _) (by positivity)).log (by positivity))
  rw [hder.deriv]
  field_simp
  ring

end SensitivityOfTheOrderedMomentInferred
